import Mathlib

/-!
# Velocity saturation and the logical effort of NAND and NOR gates

A k-input CMOS NAND or NOR gate contains k transistors in series. Assume constant threshold, gradual-channel charge, gate capacitance proportional to width, and drift speed proportional to E/(1+E/E_c) at field E. The velocity-saturation parameter is y = V_ov/(E_c·L), where V_ov is supply voltage minus threshold and L is channel length; y = 0 is the long-channel limit.

The stack matches one transistor's saturation current when its transistors are wider by the factor w = ((√k+√(k+2y))/(1+√(1+2y)))². Let s be the reference inverter's pMOS-to-nMOS width ratio for equal drive. The logical effort per input is (w+s)/(1+s) for the NAND, with y that of the nMOS, and (1+s·w)/(1+s) for the NOR, with y that of the pMOS. The theorems take these formulas as given and treat k as a positive real number.
-/

open Real

namespace VelocitySaturationAndTheLogicalEffort

/-- In the long-channel limit y = 0, the width factor w of a stack of k transistors equals k. -/
theorem long_channel_width_factor_eq_stack_size (k : ℝ) (hk : 0 < k) (hne : 1 + √(1 + 2 * 0) ≠ 0) :
    ((√k + √(k + 2 * 0)) / (1 + √(1 + 2 * 0))) ^ 2 = k := by
  grind

/-- The derivative of the width factor w with respect to the velocity-saturation parameter y is −(k − 1) at y = 0. -/
theorem width_factor_slope_at_long_channel_limit (k : ℝ) (hk : 0 < k) (hne : 1 + √(1 + 2 * 0) ≠ 0) :
    deriv (fun y ↦ ((√k + √(k + 2 * y)) / (1 + √(1 + 2 * y))) ^ 2) 0 = -(k - 1) := by
  have hder : HasDerivAt (fun y ↦ ((√k + √(k + 2 * y)) / (1 + √(1 + 2 * y))) ^ 2) _ 0 :=
    ((((((hasDerivAt_id' _).const_mul 2).const_add k).sqrt (by positivity)).const_add (√k)).fun_div (((((hasDerivAt_id' _).const_mul 2).const_add 1).sqrt (by positivity)).const_add 1) (by positivity)).fun_pow 2
  rw [hder.deriv]
  grind

/-- At fixed width ratio s, the derivative of the k-input NAND's logical effort with respect to the nMOS velocity-saturation parameter y is −(k − 1)/(1 + s) at y = 0. -/
theorem nand_effort_slope_at_long_channel_limit (s k : ℝ) (hs : 0 < s) (hk : 0 < k) (hne : 1 + √(1 + 2 * 0) ≠ 0) :
    deriv (fun y ↦ (((√k + √(k + 2 * y)) / (1 + √(1 + 2 * y))) ^ 2 + s) / (1 + s)) 0 = (-(k - 1)) / (1 + s) := by
  have hder : HasDerivAt (fun y ↦ (((√k + √(k + 2 * y)) / (1 + √(1 + 2 * y))) ^ 2 + s) / (1 + s)) _ 0 :=
    ((((((((hasDerivAt_id' _).const_mul 2).const_add k).sqrt (by positivity)).const_add (√k)).fun_div (((((hasDerivAt_id' _).const_mul 2).const_add 1).sqrt (by positivity)).const_add 1) (by positivity)).fun_pow 2).add_const s).div_const (1 + s)
  rw [hder.deriv]
  grind

/-- At fixed width ratio s, the derivative of the k-input NOR's logical effort with respect to the pMOS velocity-saturation parameter y is −s(k − 1)/(1 + s) at y = 0. -/
theorem nor_effort_slope_at_long_channel_limit (s k : ℝ) (hs : 0 < s) (hk : 0 < k) (hne : 1 + √(1 + 2 * 0) ≠ 0) :
    deriv (fun y ↦ (1 + s * ((√k + √(k + 2 * y)) / (1 + √(1 + 2 * y))) ^ 2) / (1 + s)) 0 = (-s) * (k - 1) / (1 + s) := by
  have hder : HasDerivAt (fun y ↦ (1 + s * ((√k + √(k + 2 * y)) / (1 + √(1 + 2 * y))) ^ 2) / (1 + s)) _ 0 :=
    (((((((((hasDerivAt_id' _).const_mul 2).const_add k).sqrt (by positivity)).const_add (√k)).fun_div (((((hasDerivAt_id' _).const_mul 2).const_add 1).sqrt (by positivity)).const_add 1) (by positivity)).fun_pow 2).const_mul s).const_add 1).div_const (1 + s)
  rw [hder.deriv]
  grind

end VelocitySaturationAndTheLogicalEffort
